import Mathlib

/-!
# Electronic thermal conductivity ratio of an impure superconductor: sensitivity to normal-state readings and temperature scale

The thermal conductivity κ of an impure superconductor at temperature T is modelled as AT + BT³ in the normal state and ATr + BT³ in the superconducting state. The lattice term BT³ is assumed equal in both states; r is the ratio of superconducting to normal electronic conductivity, from which the gap is inferred.

Za and Zb are the values of κ/T from two normal-state readings at the different temperatures Ua and Ub. Zs is κ/T from a superconducting reading at temperature U. The normal readings give B = (Zb − Za)/(Ub² − Ua²) and the coefficient A, named Ag = (Ub²·Za − Ua²·Zb)/(Ub² − Ua²), assumed nonzero. The inferred ratio r is rg = (Zs − U²·B)/Ag. Derivatives of rg include the dependence of both Ag and B on the varied reading. The positive factor t multiplies all temperatures.
-/

open Real

namespace ElectronicThermalConductivityRatioOfAn

/-- The derivative of the inferred electronic conductivity ratio rg with respect to the normal-state value Za, with Zb, Zs and all temperatures fixed, multiplied by Ag, equals (U² − rg·Ub²)/(Ub² − Ua²). -/
theorem ratio_sensitivity_to_first_normal_reading (Za Zb Zs Ua Ub U Ag rg : ℝ) (hZa : 0 < Za) (hZb : 0 < Zb) (hZs : 0 < Zs) (hUa : 0 < Ua)
    (hUb : 0 < Ub) (hU : 0 < U) (hne : Ub ^ 2 - Ua ^ 2 ≠ 0) (hne1 : Ag ≠ 0)
    (hne2 : (Ub ^ 2 * Za - Ua ^ 2 * Zb) / (Ub ^ 2 - Ua ^ 2) ≠ 0)
    (eAg : Ag = (Ub ^ 2 * Za - Ua ^ 2 * Zb) / (Ub ^ 2 - Ua ^ 2))
    (erg : rg = (Zs - U ^ 2 * (Zb - Za) / (Ub ^ 2 - Ua ^ 2)) / Ag) :
    Ag * deriv (fun Za ↦ (Zs - U ^ 2 * (Zb - Za) / (Ub ^ 2 - Ua ^ 2)) / ((Ub ^ 2 * Za - Ua ^ 2 * Zb) / (Ub ^ 2 - Ua ^ 2))) Za = (U ^ 2 - rg * Ub ^ 2) / (Ub ^ 2 - Ua ^ 2) := by
  subst erg eAg
  have hder : HasDerivAt (fun Za ↦ (Zs - U ^ 2 * (Zb - Za) / (Ub ^ 2 - Ua ^ 2)) / ((Ub ^ 2 * Za - Ua ^ 2 * Zb) / (Ub ^ 2 - Ua ^ 2))) _ Za :=
    (((((hasDerivAt_id' _).const_sub Zb).const_mul (U ^ 2)).div_const (Ub ^ 2 - Ua ^ 2)).const_sub Zs).fun_div ((((hasDerivAt_id' _).const_mul (Ub ^ 2)).sub_const (Ua ^ 2 * Zb)).div_const (Ub ^ 2 - Ua ^ 2)) hne2
  rw [hder.deriv]
  grind

/-- The derivative of the inferred electronic conductivity ratio rg with respect to the normal-state value Zb, with Za, Zs and all temperatures fixed, multiplied by Ag, equals (rg·Ua² − U²)/(Ub² − Ua²). -/
theorem ratio_sensitivity_to_second_normal_reading (Za Zb Zs Ua Ub U Ag rg : ℝ) (hZa : 0 < Za) (hZb : 0 < Zb) (hZs : 0 < Zs) (hUa : 0 < Ua)
    (hUb : 0 < Ub) (hU : 0 < U) (hne : Ub ^ 2 - Ua ^ 2 ≠ 0) (hne1 : Ag ≠ 0)
    (hne2 : (Ub ^ 2 * Za - Ua ^ 2 * Zb) / (Ub ^ 2 - Ua ^ 2) ≠ 0)
    (eAg : Ag = (Ub ^ 2 * Za - Ua ^ 2 * Zb) / (Ub ^ 2 - Ua ^ 2))
    (erg : rg = (Zs - U ^ 2 * (Zb - Za) / (Ub ^ 2 - Ua ^ 2)) / Ag) :
    Ag * deriv (fun Zb ↦ (Zs - U ^ 2 * (Zb - Za) / (Ub ^ 2 - Ua ^ 2)) / ((Ub ^ 2 * Za - Ua ^ 2 * Zb) / (Ub ^ 2 - Ua ^ 2))) Zb = (rg * Ua ^ 2 - U ^ 2) / (Ub ^ 2 - Ua ^ 2) := by
  subst erg eAg
  have hder : HasDerivAt (fun Zb ↦ (Zs - U ^ 2 * (Zb - Za) / (Ub ^ 2 - Ua ^ 2)) / ((Ub ^ 2 * Za - Ua ^ 2 * Zb) / (Ub ^ 2 - Ua ^ 2))) _ Zb :=
    (((((hasDerivAt_id' _).sub_const Za).const_mul (U ^ 2)).div_const (Ub ^ 2 - Ua ^ 2)).const_sub Zs).fun_div ((((hasDerivAt_id' _).const_mul (Ua ^ 2)).const_sub (Ub ^ 2 * Za)).div_const (Ub ^ 2 - Ua ^ 2)) hne2
  rw [hder.deriv]
  grind

/-- Multiplying all three temperatures by t at fixed conductivity readings, so that Za, Zb and Zs are each divided by t, leaves the inferred electronic conductivity ratio rg unchanged. -/
theorem ratio_invariant_under_temperature_rescaling (t Za Zb Zs Ua Ub U Ag rg : ℝ) (ht : 0 < t) (hZa : 0 < Za) (hZb : 0 < Zb) (hZs : 0 < Zs)
    (hUa : 0 < Ua) (hUb : 0 < Ub) (hU : 0 < U) (hne : Ub ^ 2 - Ua ^ 2 ≠ 0) (hne1 : Ag ≠ 0)
    (hne2 : ((t * Ub) ^ 2 * Za / t - (t * Ua) ^ 2 * Zb / t) / ((t * Ub) ^ 2 - (t * Ua) ^ 2) ≠ 0)
    (hne3 : (t * Ub) ^ 2 - (t * Ua) ^ 2 ≠ 0)
    (eAg : Ag = (Ub ^ 2 * Za - Ua ^ 2 * Zb) / (Ub ^ 2 - Ua ^ 2))
    (erg : rg = (Zs - U ^ 2 * (Zb - Za) / (Ub ^ 2 - Ua ^ 2)) / Ag) :
    (Zs / t - (t * U) ^ 2 * (Zb / t - Za / t) / ((t * Ub) ^ 2 - (t * Ua) ^ 2)) / (((t * Ub) ^ 2 * Za / t - (t * Ua) ^ 2 * Zb / t) / ((t * Ub) ^ 2 - (t * Ua) ^ 2)) = rg := by
  subst erg eAg
  field_simp

end ElectronicThermalConductivityRatioOfAn
